import Mathlib

/-!
# Sodium depletion layer in glass at a blocking anode

A glass plate of thickness Ls and permittivity ep lies between a blocking anode at potential Us and a grounded cathode; x is the distance from the anode. Fixed anions have charge density −qs·Ns, where qs is the elementary charge. Na⁺ ions, initially of number density Ns, drift with constant mobility mob and are discharged at the cathode. Without diffusion, they leave a fully depleted layer 0 < x < w, and the bulk stays neutral. Eb is the uniform bulk field, Ef the field at x within the layer, and Eface the field at x = 0. The final layer thickness is xs = √(2·ep·Us/(qs·Ns)), and ts = Ls·xs/(mob·Us) is the growth time constant. With diffusion, the glass is treated as a half-space in equilibrium with sodium density Ns·exp(−ph/vt), where ph is the local potential relative to the bulk and vt is the thermal voltage k_B·T/qs.
-/

open Real

namespace SodiumDepletionLayerInGlassAt

/-- The linear field profile of the depleted layer satisfies Gauss's law: ep times its derivative with respect to x equals the anion charge density −qs·Ns. -/
theorem layer_field_satisfies_gauss_law (x w Ls qs Ns ep Us : ℝ) (hx : 0 < x) (hw : 0 < w) (hLs : 0 < Ls) (hqs : 0 < qs)
    (hNs : 0 < Ns) (hep : 0 < ep) (hUs : 0 < Us) :
    ep * deriv (fun x ↦ (Us - qs * Ns * w ^ 2 / (2 * ep)) / Ls + qs * Ns * (w - x) / ep) x = (-qs) * Ns := by
  have hder : HasDerivAt (fun x ↦ (Us - qs * Ns * w ^ 2 / (2 * ep)) / Ls + qs * Ns * (w - x) / ep) _ x :=
    ((((hasDerivAt_id' _).const_sub w).const_mul (qs * Ns)).div_const ep).const_add ((Us - qs * Ns * w ^ 2 / (2 * ep)) / Ls)
  rw [hder.deriv]
  field_simp

/-- Minus the x-derivative of the layer potential Eb·(Ls − x) + qs·Ns·(w − x)²/(2·ep) equals the layer field Ef = Eb + qs·Ns·(w − x)/ep. -/
theorem layer_field_is_negative_potential_gradient (x w Ls qs Ns ep Us Eb Ef : ℝ) (hx : 0 < x) (hw : 0 < w) (hLs : 0 < Ls) (hqs : 0 < qs)
    (hNs : 0 < Ns) (hep : 0 < ep) (hUs : 0 < Us)
    (eEb : Eb = (Us - qs * Ns * w ^ 2 / (2 * ep)) / Ls)
    (eEf : Ef = Eb + qs * Ns * (w - x) / ep) :
    -deriv (fun x ↦ (Us - qs * Ns * w ^ 2 / (2 * ep)) / Ls * (Ls - x) + qs * Ns * (w - x) ^ 2 / (2 * ep)) x = Ef := by
  subst eEf eEb
  have hder : HasDerivAt (fun x ↦ (Us - qs * Ns * w ^ 2 / (2 * ep)) / Ls * (Ls - x) + qs * Ns * (w - x) ^ 2 / (2 * ep)) _ x :=
    (((hasDerivAt_id' _).const_sub Ls).const_mul ((Us - qs * Ns * w ^ 2 / (2 * ep)) / Ls)).fun_add (((((hasDerivAt_id' _).const_sub w).fun_pow 2).const_mul (qs * Ns)).div_const (2 * ep))
  rw [hder.deriv]
  ring

/-- With the bulk field (Us − qs·Ns·w²/(2·ep))/Ls, the layer potential at x = 0 equals the applied voltage Us. -/
theorem layer_potential_at_anode_equals_applied_voltage (w Ls qs Ns ep Us : ℝ) (hw : 0 < w) (hLs : 0 < Ls) (hqs : 0 < qs) (hNs : 0 < Ns)
    (hep : 0 < ep) (hUs : 0 < Us) :
    (Us - qs * Ns * w ^ 2 / (2 * ep)) / Ls * (Ls - 0) + qs * Ns * (w - 0) ^ 2 / (2 * ep) = Us := by
  field_simp
  ring

/-- The derivative of the final anode charge per unit area, qs·Ns·√(2·ep·Us/(qs·Ns)), with respect to the voltage Us equals ep/xs. -/
theorem differential_capacitance_eq_permittivity_div_final_thickness (qs Ns ep Us xs : ℝ) (hqs : 0 < qs) (hNs : 0 < Ns) (hep : 0 < ep) (hUs : 0 < Us)
    (exs : xs = √(2 * ep * Us / (qs * Ns))) :
    deriv (fun Us ↦ qs * Ns * √(2 * ep * Us / (qs * Ns))) Us = ep / xs := by
  subst exs
  have hder : HasDerivAt (fun Us ↦ qs * Ns * √(2 * ep * Us / (qs * Ns))) _ Us :=
    ((((hasDerivAt_id' _).const_mul (2 * ep)).div_const (qs * Ns)).sqrt (by positivity)).const_mul (qs * Ns)
  rw [hder.deriv]
  field_simp

/-- The time constant ts = Ls·xs/(mob·Us) equals 2·ep·Ls/(κ·xs), where κ = qs·Ns·mob is the conductivity of the neutral glass. -/
theorem growth_time_constant_in_terms_of_conductivity (Ls qs Ns ep Us mob xs ts : ℝ) (hLs : 0 < Ls) (hqs : 0 < qs) (hNs : 0 < Ns)
    (hep : 0 < ep) (hUs : 0 < Us) (hmob : 0 < mob) (exs : xs = √(2 * ep * Us / (qs * Ns)))
    (ets : ts = Ls * xs / (mob * Us)) :
    ts = 2 * ep * Ls / (qs * Ns * mob * xs) := by
  subst ets exs
  grind

/-- At layer thickness w, the field at the anode face is Us/Ls + (qs·Ns/ep)·(w − w²/(2·Ls)). -/
theorem face_field_in_terms_of_layer_thickness (w Ls qs Ns ep Us Eface : ℝ) (hw : 0 < w) (hLs : 0 < Ls) (hqs : 0 < qs) (hNs : 0 < Ns)
    (hep : 0 < ep) (hUs : 0 < Us)
    (eEface : Eface = (Us - qs * Ns * w ^ 2 / (2 * ep)) / Ls + qs * Ns * (w - 0) / ep) :
    Eface = Us / Ls + qs * Ns / ep * (w - w ^ 2 / (2 * Ls)) := by
  subst eEface
  ring

/-- At fixed voltage, ep times the derivative of the bulk field with respect to the layer thickness w equals −qs·Ns·w/Ls. -/
theorem bulk_displacement_derivative_wrt_layer_thickness (w Ls qs Ns ep Us : ℝ) (hw : 0 < w) (hLs : 0 < Ls) (hqs : 0 < qs) (hNs : 0 < Ns)
    (hep : 0 < ep) (hUs : 0 < Us) :
    ep * deriv (fun w ↦ (Us - qs * Ns * w ^ 2 / (2 * ep)) / Ls) w = (-qs) * Ns * w / Ls := by
  have hder : HasDerivAt (fun w ↦ (Us - qs * Ns * w ^ 2 / (2 * ep)) / Ls) _ w :=
    (((((hasDerivAt_id' _).fun_pow 2).const_mul (qs * Ns)).div_const (2 * ep)).const_sub Us).div_const Ls
  rw [hder.deriv]
  field_simp
  ring

/-- With diffusion, take the squared field to be (2·qs·Ns/ep)·(ph − vt + vt·exp(−ph/vt)). The derivative of half this expression with respect to ph is (qs·Ns/ep)·(1 − exp(−ph/vt)), the right-hand side of the Poisson–Boltzmann equation for d²ph/dx². -/
theorem half_squared_field_derivative_eq_poisson_boltzmann_term (qs Ns ep vt ph : ℝ) (hqs : 0 < qs) (hNs : 0 < Ns) (hep : 0 < ep) (hvt : 0 < vt)
    (hph : 0 < ph) :
    deriv (fun ph ↦ 2 * qs * Ns / ep * (ph - vt + vt * exp ((-ph) / vt)) / 2) ph = qs * Ns / ep * (1 - exp ((-ph) / vt)) := by
  have hder : HasDerivAt (fun ph ↦ 2 * qs * Ns / ep * (ph - vt + vt * exp ((-ph) / vt)) / 2) _ ph :=
    ((((hasDerivAt_id' _).sub_const vt).fun_add (((hasDerivAt_id' _).fun_neg.div_const vt).exp.const_mul vt)).const_mul (2 * qs * Ns / ep)).div_const 2
  rw [hder.deriv]
  field_simp
  ring

/-- The expression (2·qs·Ns/ep)·(ph − vt + vt·exp(−ph/vt)) for the squared field with diffusion is zero at the bulk potential ph = 0. -/
theorem squared_field_vanishes_at_bulk_potential (qs Ns ep vt : ℝ) (hqs : 0 < qs) (hNs : 0 < Ns) (hep : 0 < ep) (hvt : 0 < vt) :
    2 * qs * Ns / ep * (0 - vt + vt * exp ((-0) / vt)) = 0 := by
  norm_num

end SodiumDepletionLayerInGlassAt
